import Mathlib

/-!
# Etch selectivity under competitive inhibitor adsorption

A vapour etches a target film A and a stop film B while an inhibitor competes with the etchant for surface sites. Adsorption is at equilibrium, with at most one molecule per site and no interactions between adsorbed molecules. The inhibitor only blocks sites. Temperature and etchant pressure pF are fixed; p is the inhibitor pressure.

On film A, bA and cA are the ratios of adsorption to desorption coefficient for inhibitor and etchant. KA = bA / (1 + cA·pF) is the apparent binding constant of the inhibitor on A in the presence of the etchant, and KB is the corresponding constant on B. An etch event needs n sites free of inhibitor on either film, so the etch rates are proportional to 1/(1 + KA·p)ⁿ and 1/(1 + KB·p)ⁿ. Selectivity is the etch rate of A divided by that of B.
-/

open Real

namespace EtchSelectivityUnderCompetitiveInhibitorAdsorption

/-- The fraction of vacant sites on film A, 1/(1 + cA·pF + bA·p), equals its value without inhibitor, 1/(1 + cA·pF), times a Langmuir factor with the apparent binding constant bA/(1 + cA·pF). -/
theorem vacant_fraction_eq_langmuir_with_apparent_constant (p pF bA cA : ℝ) (hp : 0 < p) (hpF : 0 < pF) (hbA : 0 < bA) (hcA : 0 < cA) :
    1 / (1 + cA * pF + bA * p) = 1 / ((1 + cA * pF) * (1 + bA / (1 + cA * pF) * p)) := by
  field_simp

/-- The derivative with respect to p of the logarithm of the selectivity, taken relative to its value without inhibitor, is n·(KB − KA) / ((1 + KA·p)·(1 + KB·p)). -/
theorem deriv_log_selectivity_wrt_inhibitor_pressure (p KA KB n : ℝ) (hp : 0 < p) (hKA : 0 < KA) (hKB : 0 < KB) (hn : 0 < n) :
    deriv (fun p ↦ n * log ((1 + KB * p) / (1 + KA * p))) p = n * (KB - KA) / ((1 + KA * p) * (1 + KB * p)) := by
  have hder : HasDerivAt (fun p ↦ n * log ((1 + KB * p) / (1 + KA * p))) _ p :=
    (((((hasDerivAt_id' _).const_mul KB).const_add 1).fun_div (((hasDerivAt_id' _).const_mul KA).const_add 1) (by positivity)).log (by positivity)).const_mul n
  rw [hder.deriv]
  field_simp
  ring

/-- The fraction of inhibitor-free sites on A divided by that on B equals the binding ratio KB/KA minus (KB/KA − 1) times the inhibitor-free fraction on A, 1/(1 + KA·p). -/
theorem inhibitor_free_site_ratio_eq_binding_ratio_sub (p KA KB : ℝ) (hp : 0 < p) (hKA : 0 < KA) (hKB : 0 < KB) :
    (1 + KB * p) / (1 + KA * p) = KB / KA - (KB / KA - 1) / (1 + KA * p) := by
  field_simp
  ring

/-- For a small increase of the inhibitor pressure, the relative gain in selectivity per relative loss of etch rate on film A is (KB/KA − 1)/(1 + KB·p). -/
theorem relative_selectivity_gain_per_relative_rate_loss (p KA KB n : ℝ) (hp : 0 < p) (hKA : 0 < KA) (hKB : 0 < KB) (hn : 0 < n)
    (hne : deriv (fun p ↦ (-n) * log (1 + KA * p)) p ≠ 0) :
    (-deriv (fun p ↦ n * log ((1 + KB * p) / (1 + KA * p))) p) / deriv (fun p ↦ (-n) * log (1 + KA * p)) p = (KB / KA - 1) / (1 + KB * p) := by
  have hder1 : HasDerivAt (fun p ↦ n * log ((1 + KB * p) / (1 + KA * p))) _ p :=
    (((((hasDerivAt_id' _).const_mul KB).const_add 1).fun_div (((hasDerivAt_id' _).const_mul KA).const_add 1) (by positivity)).log (by positivity)).const_mul n
  have hder2 : HasDerivAt (fun p ↦ (-n) * log (1 + KA * p)) _ p :=
    ((((hasDerivAt_id' _).const_mul KA).const_add 1).log (by positivity)).const_mul (-n)
  rw [hder1.deriv, hder2.deriv]
  field_simp
  ring

end EtchSelectivityUnderCompetitiveInhibitorAdsorption
